import Mathlib

/-!
# Field energy and voltage in a periodic two-layer cell with charged interfaces

Two insulating layers, a and b, alternate periodically along z. They have thicknesses da and db and respond linearly, with relative permittivities ea and eb; e0 is the vacuum permittivity. The interface where a begins, in the direction of increasing z, carries the fixed charge per area +s, and the one where a ends carries −s. The electrostatic potential, without the dipole steps at the interfaces, is continuous and has the period of the cell (short circuit). EaS is the resulting field along z in layer a, s·db/(e0·(ea·db + eb·da)). The variable u is the displacement along z in layer a, and u − s is the one in layer b. The field energy per area and period is u²·da/(2·e0·ea) + (u − s)²·db/(2·e0·eb).
-/

open Real

namespace FieldEnergyAndVoltageInA

/-- The derivative of the field energy with respect to the displacement in layer a is zero at the short-circuit displacement e0·ea·EaS. -/
theorem field_energy_stationary_at_short_circuit (s da db ea eb e0 EaS : ℝ) (hs : 0 < s) (hda : 0 < da) (hdb : 0 < db) (hea : 0 < ea)
    (heb : 0 < eb) (he0 : 0 < e0) (eEaS : EaS = s * db / (e0 * (ea * db + eb * da))) :
    deriv (fun u ↦ u ^ 2 * da / (2 * e0 * ea) + (u - s) ^ 2 * db / (2 * e0 * eb)) (e0 * ea * EaS) = 0 := by
  subst eEaS
  have hder : HasDerivAt (fun u ↦ u ^ 2 * da / (2 * e0 * ea) + (u - s) ^ 2 * db / (2 * e0 * eb)) _ (e0 * ea * (s * db / (e0 * (ea * db + eb * da)))) :=
    ((((hasDerivAt_id' _).fun_pow 2).mul_const da).div_const (2 * e0 * ea)).fun_add (((((hasDerivAt_id' _).sub_const s).fun_pow 2).mul_const db).div_const (2 * e0 * eb))
  rw [hder.deriv]
  field_simp
  ring

/-- At the short-circuit displacement, the field energy per area and period is half the product of the sheet charge s and the potential difference EaS·da between the interfaces. -/
theorem field_energy_at_short_circuit (s da db ea eb e0 EaS : ℝ) (hs : 0 < s) (hda : 0 < da) (hdb : 0 < db) (hea : 0 < ea)
    (heb : 0 < eb) (he0 : 0 < e0) (eEaS : EaS = s * db / (e0 * (ea * db + eb * da))) :
    (e0 * ea * EaS) ^ 2 * da / (2 * e0 * ea) + (e0 * ea * EaS - s) ^ 2 * db / (2 * e0 * eb) = s * EaS * da / 2 := by
  subst eEaS
  field_simp
  ring

/-- If both layers have the relative permittivity ea, the short-circuit field in layer a times the thickness da equals s·da·db/(e0·ea·(da + db)). -/
theorem potential_difference_for_equal_permittivities (s da db ea e0 : ℝ) (hs : 0 < s) (hda : 0 < da) (hdb : 0 < db) (hea : 0 < ea)
    (he0 : 0 < e0) :
    s * db / (e0 * (ea * db + ea * da)) * da = s * da * db / (e0 * ea * (da + db)) := by
  ring

end FieldEnergyAndVoltageInA
